import Mathlib

/-!
# Temperature dependence of the exciplex-to-monomer emission ratio

An excited molecule M* binds a ground-state partner D to form an exciplex E*, which can dissociate into M* and D again or decay to the ground state. Under constant illumination, the ratio of exciplex to M* emission intensity is fa·exp(−ea·y) / (pE + fb·exp(−eb·y)).

Here y = 1/(RT), with gas constant R and temperature T. The molar activation energies of exciplex formation and dissociation are ea and eb. The Arrhenius prefactor of dissociation is fb, and that of formation is A₁. The factor fa is (k_fE/k_fM)·c·A₁, with the radiative rate constants k_fE of E* and k_fM of M* and the concentration c of D. The rate constant pE covers all decay of E* to the ground state, and sph is the probability that an exciplex ends by dissociation. The quantities fa, fb, pE, ea and eb do not depend on temperature.
-/

open Real

namespace TemperatureDependenceOfTheExciplexTo

/-- The derivative of the logarithm of the emission ratio with respect to 1/(RT) is −(ea − sph·eb), the negative of the formation activation energy minus the dissociation activation energy weighted by the dissociation probability. -/
theorem log_intensity_ratio_slope (pE y fa fb ea eb sph : ℝ) (hpE : 0 < pE) (hy : 0 < y) (hfa : 0 < fa) (hfb : 0 < fb)
    (hea : 0 < ea) (heb : 0 < eb)
    (esph : sph = fb * exp ((-eb) * y) / (pE + fb * exp ((-eb) * y))) :
    deriv (fun y ↦ log (fa * exp ((-ea) * y) / (pE + fb * exp ((-eb) * y)))) y = -(ea - sph * eb) := by
  subst esph
  have hder : HasDerivAt (fun y ↦ log (fa * exp ((-ea) * y) / (pE + fb * exp ((-eb) * y)))) _ y :=
    ((((hasDerivAt_id' _).const_mul (-ea)).exp.const_mul fa).fun_div ((((hasDerivAt_id' _).const_mul (-eb)).exp.const_mul fb).const_add pE) (by positivity)).log (by positivity)
  rw [hder.deriv]
  field_simp
  ring

/-- With the dissociation term in the denominator of the emission ratio set to zero, the derivative of the ratio's logarithm with respect to 1/(RT) is minus the activation energy of exciplex formation. -/
theorem log_intensity_ratio_slope_without_dissociation_term (pE y fa ea eb : ℝ) (hpE : 0 < pE) (hy : 0 < y) (hfa : 0 < fa) (hea : 0 < ea)
    (heb : 0 < eb) (hne : pE + 0 * exp ((-eb) * y) ≠ 0) :
    deriv (fun y ↦ log (fa * exp ((-ea) * y) / (pE + 0 * exp ((-eb) * y)))) y = -ea := by
  have hder : HasDerivAt (fun y ↦ log (fa * exp ((-ea) * y) / (pE + 0 * exp ((-eb) * y)))) _ y :=
    ((((hasDerivAt_id' _).const_mul (-ea)).exp.const_mul fa).fun_div ((((hasDerivAt_id' _).const_mul (-eb)).exp.const_mul 0).const_add pE) hne).log (by positivity)
  rw [hder.deriv]
  field_simp
  ring

/-- With the ground-state decay constant in the denominator of the emission ratio set to zero, the derivative of the ratio's logarithm with respect to 1/(RT) is the activation energy of dissociation minus that of formation. -/
theorem log_intensity_ratio_slope_without_ground_state_decay_term (y fa fb ea eb : ℝ) (hy : 0 < y) (hfa : 0 < fa) (hfb : 0 < fb) (hea : 0 < ea)
    (heb : 0 < eb) (hne : 0 + fb * exp ((-eb) * y) ≠ 0) :
    deriv (fun y ↦ log (fa * exp ((-ea) * y) / (0 + fb * exp ((-eb) * y)))) y = eb - ea := by
  have hder : HasDerivAt (fun y ↦ log (fa * exp ((-ea) * y) / (0 + fb * exp ((-eb) * y)))) _ y :=
    ((((hasDerivAt_id' _).const_mul (-ea)).exp.const_mul fa).fun_div ((((hasDerivAt_id' _).const_mul (-eb)).exp.const_mul fb).const_add 0) hne).log (by positivity)
  rw [hder.deriv]
  field_simp
  ring

end TemperatureDependenceOfTheExciplexTo
